import Mathlib

/-!
# Salt activities in a mixed solution of ammonium sulfate and sodium sulfate

An aqueous solution at fixed temperature and pressure contains ammonium sulfate, (NH₄)₂SO₄ (salt 1), and sodium sulfate, Na₂SO₄ (salt 2). Both salts are assumed to dissociate fully into two cations and one sulfate ion, and the ions to have unit activity coefficients on the molality scale. The numbers x and y are the molalities of salt 1 and salt 2 in mol/kg, so x + y is the molality of the shared sulfate ion. The activities of the whole formula units are a₁ = (2x)²(x + y) and a₂ = (2y)²(x + y). Their logarithms appear as 2 log(2x) + log(x + y) and 2 log(2y) + log(x + y). The sums of their changes, weighted by molality, are the salt terms of the Gibbs–Duhem relation.
-/

open Real

namespace SaltActivitiesInAMixedSolution

/-- When both salts are present, the derivatives of ln a₁ and ln a₂ with respect to the molality of ammonium sulfate, each multiplied by the molality of its own salt, add up to 3. -/
theorem molality_weighted_log_activity_derivs_wrt_ammonium_sulfate (x y : ℝ) (hx : 0 < x) (hy : 0 < y) :
    x * deriv (fun x ↦ 2 * log (2 * x) + log (x + y)) x + y * deriv (fun x ↦ 2 * log (2 * y) + log (x + y)) x = 3 := by
  have hder1 : HasDerivAt (fun x ↦ 2 * log (2 * x) + log (x + y)) _ x :=
    ((((hasDerivAt_id' _).const_mul 2).log (by positivity)).const_mul 2).fun_add (((hasDerivAt_id' _).add_const y).log (by positivity))
  have hder2 : HasDerivAt (fun x ↦ 2 * log (2 * y) + log (x + y)) _ x :=
    (((hasDerivAt_id' _).add_const y).log (by positivity)).const_add (2 * log (2 * y))
  rw [hder1.deriv, hder2.deriv]
  field_simp
  ring

/-- When both salts are present, the derivatives of ln a₁ and ln a₂ with respect to the molality of sodium sulfate, each multiplied by the molality of its own salt, add up to 3. -/
theorem molality_weighted_log_activity_derivs_wrt_sodium_sulfate (x y : ℝ) (hx : 0 < x) (hy : 0 < y) :
    x * deriv (fun y ↦ 2 * log (2 * x) + log (x + y)) y + y * deriv (fun y ↦ 2 * log (2 * y) + log (x + y)) y = 3 := by
  have hder1 : HasDerivAt (fun y ↦ 2 * log (2 * x) + log (x + y)) _ y :=
    (((hasDerivAt_id' _).const_add x).log (by positivity)).const_add (2 * log (2 * x))
  have hder2 : HasDerivAt (fun y ↦ 2 * log (2 * y) + log (x + y)) _ y :=
    ((((hasDerivAt_id' _).const_mul 2).log (by positivity)).const_mul 2).fun_add (((hasDerivAt_id' _).const_add x).log (by positivity))
  rw [hder1.deriv, hder2.deriv]
  field_simp
  ring

end SaltActivitiesInAMixedSolution
